import Mathlib

/-!
# Replica bit line timing: algebraic steps for the spreads of trigger time and signal

A replica bit line, discharged by kk parallel transistors, triggers the sampling of a data line discharged by one transistor. Capacitances and trigger level are fixed. The currents are constant in time, positive, bounded, independent and identically distributed, with relative spread q (standard deviation over mean) and kurtosis ka. With u the average relative deviation of the replica currents from the mean current, the trigger time is T = T₀/(1+u), where T₀ is its nominal value. The moments ⟨u²⟩ = q²/kk and ⟨u⁴⟩ = (ka+3(kk−1))q⁴/kk³ enter p², the squared relative spread of T, at order q⁴ as 3⟨u⁴⟩ − 3⟨u²⟩². An independent random factor multiplying all currents has relative spread g; p is taken with this factor fixed. The signal is the data line's voltage drop when sampled.
-/

open Real

namespace ReplicaBitLineTimingAlgebraicSteps

/-- For u > 0, the normalized trigger time T/T₀ = 1/(1 + u) equals 1 − u + u² − u³ + u⁴ plus the exact remainder −u⁵/(1 + u). -/
theorem normalized_trigger_time_expansion (u : ℝ) (hu : 0 < u) :
    1 / (1 + u) = 1 - u + u ^ 2 - u ^ 3 + u ^ 4 - u ^ 5 / (1 + u) := by
  field_simp
  ring

/-- For u > 0, the squared normalized trigger time (T/T₀)² = 1/(1 + u)² equals 1 − 2u + 3u² − 4u³ + 5u⁴ plus the exact remainder −u⁵(6 + 5u)/(1 + u)². -/
theorem squared_normalized_trigger_time_expansion (u : ℝ) (hu : 0 < u) :
    1 / (1 + u) ^ 2 = 1 - 2 * u + 3 * u ^ 2 - 4 * u ^ 3 + 5 * u ^ 4 - u ^ 5 * (6 + 5 * u) / (1 + u) ^ 2 := by
  field_simp
  ring

/-- For positive kk and ka, the coefficient of q⁴ in 3⟨u⁴⟩ − 3⟨u²⟩², the fourth-order part of the squared relative spread of the trigger time, simplifies to 6/kk² + 3(ka − 3)/kk³. -/
theorem squared_timing_spread_fourth_order_coefficient (kk ka : ℝ) (hkk : 0 < kk) (hka : 0 < ka) :
    3 * (ka + 3 * (kk - 1)) / kk ^ 3 - 3 / kk ^ 2 = 6 / kk ^ 2 + 3 * (ka - 3) / kk ^ 3 := by
  field_simp
  ring

/-- For positive q, g and p, the squared relative signal spread with a fixed timer, q² + g² + q²g², minus that with replica timing, q² + p² + q²p², equals (1 + q²)(g² − p²). -/
theorem fixed_timer_minus_replica_squared_signal_spread (q g p : ℝ) (hq : 0 < q) (hg : 0 < g) (hp : 0 < p) :
    q ^ 2 + g ^ 2 + q ^ 2 * g ^ 2 - (q ^ 2 + p ^ 2 + q ^ 2 * p ^ 2) = (1 + q ^ 2) * (g ^ 2 - p ^ 2) := by
  ring

end ReplicaBitLineTimingAlgebraicSteps
